import Mathlib

/-!
# Harmonic oscillator propagator: steps in Schwinger's method

These are steps in deriving the propagator of a one-dimensional harmonic oscillator, H = p²/(2·mass) + mass·w²·x²/2, with angular frequency w. All theorem variables are real numbers. The quantities mass, w and th = w·t (t is time) are positive, and w·d/dth is the time derivative.

y and pp stand for the initial position and momentum operators, and Xc = cos(th)·y + sin(th)·pp/(mass·w) and Pc = cos(th)·pp − mass·w·sin(th)·y for those at time t.

The propagator from position xp to position x contains the factor exp(iS/ħ), with action S = mass·w·[(x² + xp²)·cos(th) − 2·x·xp]/(2·sin(th)).

In Mehler's form of the propagator at imaginary time t = −iħβ, zs = exp(−βħw) lies between 0 and 1. Mdiag is this kernel at equal positions, without its factor √zs/ℓ, and q is the position in units of ℓ = √(ħ/(mass·w)).
-/

open Real

namespace HarmonicOscillatorPropagatorStepsInSchwinger

/-- The time derivative of the position cos(th)·y + sin(th)·pp/(mass·w) equals the momentum Pc divided by the mass. -/
theorem position_time_derivative_eq_momentum_div_mass (y pp mass w th Pc : ℝ) (hmass : 0 < mass) (hw : 0 < w) (hth : 0 < th)
    (ePc : Pc = cos th * pp - mass * w * sin th * y) :
    w * deriv (fun th ↦ cos th * y + sin th * pp / (mass * w)) th = Pc / mass := by
  subst ePc
  have hder : HasDerivAt (fun th ↦ cos th * y + sin th * pp / (mass * w)) _ th :=
    ((hasDerivAt_id' _).cos.mul_const y).fun_add (((hasDerivAt_id' _).sin.mul_const pp).div_const (mass * w))
  rw [hder.deriv]
  field_simp
  ring

/-- The time derivative of the momentum cos(th)·pp − mass·w·sin(th)·y equals the restoring force −mass·w²·Xc. -/
theorem momentum_time_derivative_eq_restoring_force (y pp mass w th Xc : ℝ) (hmass : 0 < mass) (hw : 0 < w) (hth : 0 < th)
    (eXc : Xc = cos th * y + sin th * pp / (mass * w)) :
    w * deriv (fun th ↦ cos th * pp - mass * w * sin th * y) th = (-mass) * w ^ 2 * Xc := by
  subst eXc
  have hder : HasDerivAt (fun th ↦ cos th * pp - mass * w * sin th * y) _ th :=
    ((hasDerivAt_id' _).cos.mul_const pp).fun_sub (((hasDerivAt_id' _).sin.const_mul (mass * w)).mul_const y)
  rw [hder.deriv]
  field_simp
  ring

/-- For sin(th) ≠ 0, the initial momentum is given by the initial and final positions as pp = mass·w·(Xc − cos(th)·y)/sin(th). -/
theorem initial_momentum_from_initial_and_final_positions (y pp mass w th Xc : ℝ) (hmass : 0 < mass) (hw : 0 < w) (hth : 0 < th) (hne : sin th ≠ 0)
    (eXc : Xc = cos th * y + sin th * pp / (mass * w)) :
    mass * w * (Xc - cos th * y) / sin th = pp := by
  subst eXc
  field_simp
  ring

/-- For sin(th) ≠ 0, the derivative of the action S with respect to the final position x is mass·w·(cos(th)·x − xp)/sin(th), the final momentum written through the two positions. -/
theorem action_derivative_in_final_position_eq_final_momentum (x xp mass w th : ℝ) (hmass : 0 < mass) (hw : 0 < w) (hth : 0 < th)
    (hne : 2 * sin th ≠ 0) (hne1 : sin th ≠ 0) :
    deriv (fun x ↦ mass * w / (2 * sin th) * ((x ^ 2 + xp ^ 2) * cos th - 2 * x * xp)) x = mass * w * (cos th * x - xp) / sin th := by
  have hder : HasDerivAt (fun x ↦ mass * w / (2 * sin th) * ((x ^ 2 + xp ^ 2) * cos th - 2 * x * xp)) _ x :=
    (((((hasDerivAt_id' _).fun_pow 2).add_const (xp ^ 2)).mul_const (cos th)).fun_sub (((hasDerivAt_id' _).const_mul 2).mul_const xp)).const_mul (mass * w / (2 * sin th))
  rw [hder.deriv]
  ring

/-- For sin(th) ≠ 0, the derivative of the action S with respect to the initial position xp is −mass·w·(x − cos(th)·xp)/sin(th), minus the initial momentum written through the two positions. -/
theorem action_derivative_in_initial_position_eq_neg_initial_momentum (x xp mass w th : ℝ) (hmass : 0 < mass) (hw : 0 < w) (hth : 0 < th)
    (hne : 2 * sin th ≠ 0) (hne1 : sin th ≠ 0) :
    deriv (fun xp ↦ mass * w / (2 * sin th) * ((x ^ 2 + xp ^ 2) * cos th - 2 * x * xp)) xp = (-mass) * w * (x - cos th * xp) / sin th := by
  have hder : HasDerivAt (fun xp ↦ mass * w / (2 * sin th) * ((x ^ 2 + xp ^ 2) * cos th - 2 * x * xp)) _ xp :=
    (((((hasDerivAt_id' _).fun_pow 2).const_add (x ^ 2)).mul_const (cos th)).fun_sub ((hasDerivAt_id' _).const_mul (2 * x))).const_mul (mass * w / (2 * sin th))
  rw [hder.deriv]
  ring

/-- For 0 < zs < 1, the Mehler expression at equal positions, Mdiag, reduces to the Gaussian exp(−q²·(1 − zs)/(1 + zs))/√(π·(1 − zs²)). -/
theorem mehler_kernel_diagonal_is_gaussian (q zs Mdiag : ℝ) (hzs : 0 < zs) (hne : √(π * (1 - zs ^ 2)) ≠ 0)
    (hne1 : 2 * (1 - zs ^ 2) ≠ 0)
    (eMdiag : Mdiag = exp ((-((1 + zs ^ 2) * (q ^ 2 + q ^ 2) - 4 * zs * q * q)) / (2 * (1 - zs ^ 2))) / √(π * (1 - zs ^ 2))) :
    Mdiag = exp ((-q ^ 2) * (1 - zs) / (1 + zs)) / √(π * (1 - zs ^ 2)) := by
  subst eMdiag
  grind

end HarmonicOscillatorPropagatorStepsInSchwinger
